import Mathlib

/-!
# Slip flow in a long circular tube: momentum balance at the wall

An ideal gas flows steadily and isothermally through a long tube of radius rs, without inertia or end effects. Its viscosity is mus, density rhos, mean molecular speed vs and mean free path ls = 2·mus/(rhos·vs). Gs = −dP/dz is minus the axial pressure gradient. At distance r from the axis the velocity is Gs(rs² − r²)/(4·mus) + us, with slip velocity us. The wall stress taus is mus times the wall shear rate (the velocity gradient's magnitude).

Maxwell's wall model is assumed, at small Knudsen number Kn = ls/rs: arriving molecules bring axial momentum rhos·vs·us/4 + taus/2 per unit area and time. The wall re-emits a fraction sg diffusely, keeping their momentum, and reflects the rest specularly. Steady flow requires the momentum kept to equal taus. The slip coefficient is bs = (2 − sg)/sg. Aa is a trial coefficient in the factor 1 + Aa·Kn multiplying the no-slip Poiseuille flow.
-/

open Real

namespace SlipFlowInALongCircular

/-- For the parabolic velocity profile with slip, the viscous stress at the wall is Gs·rs/2, independent of the slip velocity us. -/
theorem wall_stress_independent_of_slip (rs Gs mus us : ℝ) (hrs : 0 < rs) (hGs : 0 < Gs) (hmus : 0 < mus) (hus : 0 < us) :
    (-mus) * deriv (fun r ↦ Gs * (rs ^ 2 - r ^ 2) / (4 * mus) + us) rs = Gs * rs / 2 := by
  have hder : HasDerivAt (fun r ↦ Gs * (rs ^ 2 - r ^ 2) / (4 * mus) + us) _ rs :=
    (((((hasDerivAt_id' _).fun_pow 2).const_sub (rs ^ 2)).const_mul Gs).div_const (4 * mus)).add_const us
  rw [hder.deriv]
  field_simp
  ring

/-- If the slip velocity is (Aa/4)·ls times the wall shear rate Gs·rs/(2·mus), the volume flow it adds over the cross-section is Aa·ls/rs times the no-slip Poiseuille flow. -/
theorem slip_flow_to_poiseuille_flow_ratio (rs Gs mus ls Aa : ℝ) (hrs : 0 < rs) (hGs : 0 < Gs) (hmus : 0 < mus) (hls : 0 < ls)
    (hAa : 0 < Aa) :
    π * rs ^ 2 * (Aa / 4 * ls * Gs * rs / (2 * mus)) / (π * rs ^ 4 * Gs / (8 * mus)) = Aa * ls / rs := by
  field_simp
  ring

/-- If the slip velocity is Aa/4 times the mean free path times the wall shear rate, the axial momentum flux brought by arriving molecules, divided by the wall stress, is Aa/8 + 1/2. -/
theorem incident_momentum_to_wall_stress_ratio (mus vs rhos taus Aa : ℝ) (hmus : 0 < mus) (hvs : 0 < vs) (hrhos : 0 < rhos)
    (htaus : 0 < taus) (hAa : 0 < Aa) :
    (rhos * vs * (Aa / 4 * (2 * mus / (rhos * vs)) * taus / mus) / 4 + taus / 2) / taus = Aa / 8 + 1 / 2 := by
  field_simp
  ring

/-- If the slip velocity is bs = (2 − sg)/sg times the mean free path times the wall shear rate, the fraction sg of the arriving axial momentum flux equals the wall stress. -/
theorem maxwell_slip_balances_wall_momentum (mus vs rhos taus sg bs : ℝ) (hmus : 0 < mus) (hvs : 0 < vs) (hrhos : 0 < rhos)
    (htaus : 0 < taus) (hsg : 0 < sg) (ebs : bs = (2 - sg) / sg) :
    sg * (rhos * vs * (bs * (2 * mus / (rhos * vs)) * taus / mus) / 4 + taus / 2) = taus := by
  subst ebs
  field_simp
  ring

/-- The parabolic profile with slip velocity bs·ls·Gs·rs/(2·mus), where bs = (2 − sg)/sg, satisfies Maxwell's slip condition: its value at the wall equals −bs·ls times its derivative with respect to r there. -/
theorem parabolic_profile_satisfies_maxwell_slip_condition (rs Gs mus ls sg bs : ℝ) (hrs : 0 < rs) (hGs : 0 < Gs) (hmus : 0 < mus) (hls : 0 < ls)
    (hsg : 0 < sg) (ebs : bs = (2 - sg) / sg) :
    Gs * (rs ^ 2 - rs ^ 2) / (4 * mus) + (2 - sg) / sg * ls * Gs * rs / (2 * mus) = (-bs) * ls * deriv (fun r ↦ Gs * (rs ^ 2 - r ^ 2) / (4 * mus) + (2 - sg) / sg * ls * Gs * rs / (2 * mus)) rs := by
  subst ebs
  have hder : HasDerivAt (fun r ↦ Gs * (rs ^ 2 - r ^ 2) / (4 * mus) + (2 - sg) / sg * ls * Gs * rs / (2 * mus)) _ rs :=
    (((((hasDerivAt_id' _).fun_pow 2).const_sub (rs ^ 2)).const_mul Gs).div_const (4 * mus)).add_const ((2 - sg) / sg * ls * Gs * rs / (2 * mus))
  rw [hder.deriv]
  ring

end SlipFlowInALongCircular
